import Mathlib

/-!
# Energy per volume and chemical potential of coherently strained islands

Coherently strained, shallow pyramidal islands of one shape share a fixed total volume; entropy and interactions between islands are omitted. An island's energy per unit volume is taken to be E/V = w + g₀·f(x), with constants w and g₀ > 0 and the scaled energy

f(x) = −(1 + 2 log x)/x² + 2·Aa·exp(−1/2)/x.

Here x > 0 is the side of the square base divided by a fixed length, and log is the natural logarithm. Aa is a dimensionless parameter proportional to the effective surface energy coefficient, and lam = Aa·exp(−1/2)/2, so the last term of f is 4·lam/x. With ψ(x) = (1 + 2 log x)/x, one has f(x) = [2·Aa·exp(−1/2) − ψ(x)]/x. Since V is proportional to x³, the chemical potential μ = dE/dV has the scaled form (μ − w)/g₀ = [d(x³f)/dx]/(3x²).
-/

open Real

namespace EnergyPerVolumeAndChemicalPotential

/-- For x > 0, the derivative of ψ(x) = (1 + 2 log x)/x with respect to x is (1 − 2 log x)/x². -/
theorem deriv_psi (x : ℝ) (hx : 0 < x) :
    deriv (fun x ↦ (1 + 2 * log x) / x) x = (1 - 2 * log x) / x ^ 2 := by
  have hder : HasDerivAt (fun x ↦ (1 + 2 * log x) / x) _ x :=
    ((((hasDerivAt_id' _).log (by positivity)).const_mul 2).const_add 1).fun_div (hasDerivAt_id' _) (by positivity)
  rw [hder.deriv]
  field_simp
  ring

/-- For x > 0 and Aa > 0, the derivative of the scaled energy f with respect to the scaled size x is (4/x²)·(log x/x − Aa·exp(−1/2)/2). -/
theorem deriv_scaled_energy (x Aa : ℝ) (hx : 0 < x) (hAa : 0 < Aa) :
    deriv (fun x ↦ (-(1 + 2 * log x)) / x ^ 2 + 2 * Aa * exp ((-1) / 2) / x) x = 4 / x ^ 2 * (log x / x - Aa * exp ((-1) / 2) / 2) := by
  have hder : HasDerivAt (fun x ↦ (-(1 + 2 * log x)) / x ^ 2 + 2 * Aa * exp ((-1) / 2) / x) _ x :=
    (((((hasDerivAt_id' _).log (by positivity)).const_mul 2).const_add 1).fun_neg.fun_div ((hasDerivAt_id' _).fun_pow 2) (by positivity)).fun_add ((hasDerivAt_const _ (2 * Aa * exp ((-1) / 2))).fun_div (hasDerivAt_id' _) (by positivity))
  rw [hder.deriv]
  field_simp
  ring

/-- For x > 0, replacing lam by (log x)/x, its value when x is a stationary size, turns the scaled energy −(1 + 2 log x)/x² + 4·lam/x into (2 log x − 1)/x². -/
theorem scaled_energy_at_stationary_size (x : ℝ) (hx : 0 < x) :
    (-(1 + 2 * log x)) / x ^ 2 + 4 * (log x / x) / x = (2 * log x - 1) / x ^ 2 := by
  ring

/-- For x > 0 and lam > 0, the scaled chemical potential [d(x³f)/dx]/(3x²) of an island equals (8·lam·x − 3 − 2 log x)/(3x²). -/
theorem scaled_chemical_potential_eq (x lam : ℝ) (hx : 0 < x) (hlam : 0 < lam) :
    deriv (fun x ↦ x ^ 3 * ((-(1 + 2 * log x)) / x ^ 2 + 4 * lam / x)) x / (3 * x ^ 2) = (8 * lam * x - 3 - 2 * log x) / (3 * x ^ 2) := by
  have hder : HasDerivAt (fun x ↦ x ^ 3 * ((-(1 + 2 * log x)) / x ^ 2 + 4 * lam / x)) _ x :=
    ((hasDerivAt_id' _).fun_pow 3).fun_mul ((((((hasDerivAt_id' _).log (by positivity)).const_mul 2).const_add 1).fun_neg.fun_div ((hasDerivAt_id' _).fun_pow 2) (by positivity)).fun_add ((hasDerivAt_const _ (4 * lam)).fun_div (hasDerivAt_id' _) (by positivity)))
  rw [hder.deriv]
  field_simp
  ring

/-- For x > 0 and lam > 0, the derivative of the scaled chemical potential (8·lam·x − 3 − 2 log x)/(3x²) with respect to the scaled size x is (4/(3x²))·((1 + log x)/x − 2·lam). -/
theorem deriv_scaled_chemical_potential (x lam : ℝ) (hx : 0 < x) (hlam : 0 < lam) :
    deriv (fun x ↦ (8 * lam * x - 3 - 2 * log x) / (3 * x ^ 2)) x = 4 / (3 * x ^ 2) * ((1 + log x) / x - 2 * lam) := by
  have hder : HasDerivAt (fun x ↦ (8 * lam * x - 3 - 2 * log x) / (3 * x ^ 2)) _ x :=
    ((((hasDerivAt_id' _).const_mul (8 * lam)).sub_const 3).fun_sub (((hasDerivAt_id' _).log (by positivity)).const_mul 2)).fun_div (((hasDerivAt_id' _).fun_pow 2).const_mul 3) (by positivity)
  rw [hder.deriv]
  field_simp
  ring

end EnergyPerVolumeAndChemicalPotential
